import Mathlib

/-!
# Recoil Energy and Depth Profile of Boron Knocked in by Ions

Ions of mass Ma and momentum p strike a thin boron layer on a surface at normal incidence. Each collides elastically with a free boron atom of mass Mb at rest, which recoils with momentum q at angle ph to the ion's incoming direction. The cross-section for recoil energy T is proportional to T^(−1−mx) dT up to a maximum energy, and recoils run straight over a range proportional to T^(2mx). The depth reached is the range times cos ph; a faulty profile takes the whole range as depth. u is the depth divided by the range at maximum recoil energy, and w = u^(−1/6). The boron per area deeper than u is proportional to (u^(−2mx/(4mx+1)) − 1)/mx, and in the faulty profile, with the same factor, to (u^(−1/2) − 1)/mx.
-/

open Real

namespace RecoilEnergyAndDepthProfileOf

/-- If the boron atom recoils with momentum 2p cos ph · Mb/(Ma + Mb) and the ion keeps the remaining momentum, kinetic energy is conserved. -/
theorem recoil_momentum_conserves_energy (p ph Ma Mb q : ℝ) (hp : 0 < p) (hph : 0 < ph) (hMa : 0 < Ma) (hMb : 0 < Mb)
    (eq : q = 2 * p * cos ph * Mb / (Ma + Mb)) :
    p ^ 2 / (2 * Ma) = (p ^ 2 - 2 * p * q * cos ph + q ^ 2) / (2 * Ma) + q ^ 2 / (2 * Mb) := by
  subst eq
  field_simp
  ring

/-- A boron atom with recoil momentum 2p cos ph · Mb/(Ma + Mb) has the kinetic energy of the incoming ion times 4MaMb/(Ma + Mb)² times cos² ph. -/
theorem recoil_energy_eq_max_mul_cos_sq (p ph Ma Mb q : ℝ) (hp : 0 < p) (hph : 0 < ph) (hMa : 0 < Ma) (hMb : 0 < Mb)
    (eq : q = 2 * p * cos ph * Mb / (Ma + Mb)) :
    q ^ 2 / (2 * Mb) = 4 * Ma * Mb / (Ma + Mb) ^ 2 * p ^ 2 / (2 * Ma) * (cos ph) ^ 2 := by
  subst eq
  field_simp
  ring

/-- In the faulty profile, which takes the whole range as depth, the boron concentration is proportional to u^(−3/2)/(2mx). It is the negative derivative with respect to u of the boron count deeper than u. -/
theorem faulty_concentration_from_faulty_count (u mx : ℝ) (hu : 0 < u) (hmx : 0 < mx) :
    -deriv (fun u ↦ (1 / √u - 1) / mx) u = 1 / (√u) ^ 3 / (2 * mx) := by
  have hder : HasDerivAt (fun u ↦ (1 / √u - 1) / mx) _ u :=
    (((hasDerivAt_const _ 1).fun_div ((hasDerivAt_id' _).sqrt (by positivity)) (by positivity)).sub_const 1).div_const mx
  rw [hder.deriv]
  ring

/-- The faulty profile falls with depth by a power that is too steep by 1/(2(4mx + 1)). -/
theorem exponent_error_of_faulty_profile (mx : ℝ) (hmx : 0 < mx) :
    1 / 2 - 2 * mx / (4 * mx + 1) = 1 / (2 * (4 * mx + 1)) := by
  field_simp
  ring

/-- For mx = 1/2, the faulty profile puts w + 1/(w + 1) times as much boron beyond a given depth as the correct one. -/
theorem faulty_count_eq_factor_mul_correct_count (w : ℝ) (hw : 0 < w) :
    w ^ 3 - 1 = (w + 1 / (w + 1)) * (w ^ 2 - 1) := by
  field_simp
  ring

end RecoilEnergyAndDepthProfileOf
